import Mathlib

/-!
# Optimal double-EWMA gains for a pad-wear drift with changing slope

A double-EWMA controller corrects a polishing process disturbed by white scatter and a wear drift with independent, zero-mean slope jumps. The loop gains h1, h2 are the level and trend weights times true over nominal process gain. Stability requires positive h1, h2 and Δ=4−2·h1−h2. ls is the standard deviation of the per-run slope increment over that of the scatter. W=P/Q is the steady-state error variance over the scatter variance, with P=2·h2·(2·h1+h2)+(2−h1)·ls² and Q=h1·h2·Δ; Ws is its value at a stationary point. R0, R1, R2 are the autocovariances at lags 0, 1, 2 of unit white noise filtered by 1/(1−(2−h1−h2)B+(1−h1)B²), B being the backshift. The twice-differenced disturbance equals white shocks filtered by Θ=1−q1·B−q2·B², with q2=−rs². The deviations from the optimal gains are k1=h1−(1+q2) and k2=h2−(1−q1−q2). The variance and autocovariance formulas are taken as given.
-/

open Real

namespace OptimalDoubleEwmaGainsForA

/-- With R0 = (2−h1)/Q, R1 = (2−h1−h2)/Q and R2 = ((2−h1−h2)² − (1−h1)(2−h1))/Q, the scatter's contribution 6·R0 − 8·R1 + 2·R2 to W equals 2(2·h1+h2)/(h1·Δ). -/
theorem scatter_contribution_to_variance (h1 h2 : ℝ) (hh1 : 0 < h1) (hh2 : 0 < h2) (hne : h1 * h2 * (4 - 2 * h1 - h2) ≠ 0)
    (hne1 : h1 * (4 - 2 * h1 - h2) ≠ 0) :
    (6 * (2 - h1) - 8 * (2 - h1 - h2) + 2 * ((2 - h1 - h2) ^ 2 - (1 - h1) * (2 - h1))) / (h1 * h2 * (4 - 2 * h1 - h2)) = 2 * (2 * h1 + h2) / (h1 * (4 - 2 * h1 - h2)) := by
  field_simp
  ring

/-- The normalised variance W minus the terms 4/Δ and ls²/(2·h1·h2) equals (4·h2 + ls²)/(2·h1·Δ). -/
theorem variance_minus_edge_terms (h1 h2 ls : ℝ) (hh1 : 0 < h1) (hh2 : 0 < h2) (hls : 0 < ls)
    (hne : h1 * (4 - 2 * h1 - h2) ≠ 0) (hne1 : h1 * h2 * (4 - 2 * h1 - h2) ≠ 0)
    (hne2 : 4 - 2 * h1 - h2 ≠ 0) (hne3 : 2 * h1 * (4 - 2 * h1 - h2) ≠ 0) :
    2 * (2 * h1 + h2) / (h1 * (4 - 2 * h1 - h2)) + ls ^ 2 * (2 - h1) / (h1 * h2 * (4 - 2 * h1 - h2)) - 4 / (4 - 2 * h1 - h2) - ls ^ 2 / (2 * h1 * h2) = (4 * h2 + ls ^ 2) / (2 * h1 * (4 - 2 * h1 - h2)) := by
  field_simp
  ring

/-- The derivative of P − Ws·Q with respect to the trend loop gain h2, at fixed h1, ls and Ws, is 2·[2(h1+h2) − Ws·h1·(2−h1−h2)]. -/
theorem stationarity_expression_for_trend_gain (h1 h2 ls Ws : ℝ) (hh1 : 0 < h1) (hh2 : 0 < h2) (hls : 0 < ls) (hWs : 0 < Ws) :
    deriv (fun h2 ↦ 2 * h2 * (2 * h1 + h2) + (2 - h1) * ls ^ 2 - Ws * h1 * h2 * (4 - 2 * h1 - h2)) h2 = 2 * (2 * (h1 + h2) - Ws * h1 * (2 - h1 - h2)) := by
  have hder : HasDerivAt (fun h2 ↦ 2 * h2 * (2 * h1 + h2) + (2 - h1) * ls ^ 2 - Ws * h1 * h2 * (4 - 2 * h1 - h2)) _ h2 :=
    ((((hasDerivAt_id' _).const_mul 2).fun_mul ((hasDerivAt_id' _).const_add (2 * h1))).add_const ((2 - h1) * ls ^ 2)).fun_sub (((hasDerivAt_id' _).const_mul (Ws * h1)).fun_mul ((hasDerivAt_id' _).const_sub (4 - 2 * h1)))
  rw [hder.deriv]
  ring

/-- Adding (2−h1) times the stationarity expression for the level gain, 4·h2 − ls² − Ws·h2·(4−4·h1−h2), to P − Ws·Q gives 2·h2·[h2 + 4 − Ws·((2−h1)² − h2)], which does not contain ls. -/
theorem noise_ratio_cancels_in_stationarity_combination (h1 h2 ls Ws : ℝ) (hh1 : 0 < h1) (hh2 : 0 < h2) (hls : 0 < ls) (hWs : 0 < Ws) :
    2 * h2 * (2 * h1 + h2) + (2 - h1) * ls ^ 2 - Ws * h1 * h2 * (4 - 2 * h1 - h2) + (2 - h1) * (4 * h2 - ls ^ 2 - Ws * h2 * (4 - 4 * h1 - h2)) = 2 * h2 * (h2 + 4 - Ws * ((2 - h1) ^ 2 - h2)) := by
  ring

/-- The expression obtained by eliminating Ws between the conditions 2(h1+h2) = Ws·h1·(2−h1−h2) and h2 + 4 = Ws·((2−h1)² − h2) factorises as ((2−h1)·h2 − h1²)·Δ. -/
theorem stationarity_eliminant_factorises (h1 h2 : ℝ) (hh1 : 0 < h1) (hh2 : 0 < h2) :
    2 * (h1 + h2) * ((2 - h1) ^ 2 - h2) - (h2 + 4) * h1 * (2 - h1 - h2) = ((2 - h1) * h2 - h1 ^ 2) * (4 - 2 * h1 - h2) := by
  ring

/-- On the curve h2 = h1²/(2−h1), the value 2(h1+h2)/(h1·(2−h1−h2)) that stationarity in h2 gives for Ws equals 1/(1−h1), provided the denominators are nonzero. -/
theorem stationary_variance_on_gain_curve (h1 : ℝ) (hh1 : 0 < h1) (hne : h1 * (2 - h1 - h1 ^ 2 / (2 - h1)) ≠ 0) (hne1 : 2 - h1 ≠ 0)
    (hne2 : 1 - h1 ≠ 0) :
    2 * (h1 + h1 ^ 2 / (2 - h1)) / (h1 * (2 - h1 - h1 ^ 2 / (2 - h1))) = 1 / (1 - h1) := by
  grind

/-- With Ws = 1/(1−h1), the value 4·h2 − Ws·h2·(4−4·h1−h2) that stationarity in h1 gives for ls² equals h2²/(1−h1). -/
theorem squared_noise_ratio_at_stationary_point (h1 h2 : ℝ) (hh1 : 0 < h1) (hh2 : 0 < h2) (hne : 1 - h1 ≠ 0) :
    4 * h2 - h2 * (4 - 4 * h1 - h2) / (1 - h1) = h2 ^ 2 / (1 - h1) := by
  field_simp
  ring

/-- With R0 = (2−h1)/Q and R1 = (2−h1−h2)/Q, the excess error variance in units of the shock variance, ((k1+k2)² + k1²)·R0 − 2·k1·(k1+k2)·R1, equals (2·k1·(k1+k2) + (2−h1)·k2²/h2)/(h1·Δ). -/
theorem excess_variance_of_detuned_gains (h1 h2 k1 k2 : ℝ) (hh1 : 0 < h1) (hh2 : 0 < h2) (hne : h1 * h2 * (4 - 2 * h1 - h2) ≠ 0)
    (hne1 : h1 * (4 - 2 * h1 - h2) ≠ 0) :
    (((k1 + k2) ^ 2 + k1 ^ 2) * (2 - h1) - 2 * k1 * (k1 + k2) * (2 - h1 - h2)) / (h1 * h2 * (4 - 2 * h1 - h2)) = (2 * k1 * (k1 + k2) + (2 - h1) * k2 ^ 2 / h2) / (h1 * (4 - 2 * h1 - h2)) := by
  field_simp
  ring

/-- For q1 = 1 + rs² − ls·rs and q2 = −rs², the expression q1·(1−q2) + 4·q2 divided by rs² equals x² − ls·x − 4, where x = rs + 1/rs. That expression is the coefficient of the term of |Θ|² linear in 2 − 2·cos ω, at angular frequency ω. -/
theorem linear_spectral_coefficient_as_quadratic (rs ls : ℝ) (hrs : 0 < rs) (hls : 0 < ls) :
    ((1 + rs ^ 2 - ls * rs) * (1 + rs ^ 2) - 4 * rs ^ 2) / rs ^ 2 = (rs + 1 / rs) ^ 2 - ls * (rs + 1 / rs) - 4 := by
  field_simp
  ring

end OptimalDoubleEwmaGainsForA
